import Mathlib

/-!
# Sensitivity of the hardness inferred from a microcontact's resistance

Two electrodes, treated as ohmic half-spaces of equal, uniform resistivity ρ, touch in one clean circular spot of radius a. They are made of a film of sheet resistance p and thickness d, so ρ = p·d, and a is assumed much smaller than d. At the working contact force f, the constriction resistance is q = ρ/(2a); it excludes the series resistance of the leads. The contact is assumed to yield fully and without adhesion, so f = πa²H with a constant hardness H. Eliminating a gives the inferred hardness

H = 4·f·q²/(π·(p·d)²).

The theorems take this expression as given, with p, f, q and d positive. They compute its logarithmic sensitivities to f, q and p, each with the other three quantities held fixed; log is the natural logarithm. These sensitivities are the coefficients of the relative errors in first-order error propagation for H.
-/

open Real

namespace SensitivityOfTheHardnessInferredFrom

/-- The logarithmic sensitivity of the inferred hardness H to the contact force f is one: f·∂(log H)/∂f = 1. -/
theorem hardness_log_sensitivity_to_force_eq_one (p f q d : ℝ) (hp : 0 < p) (hf : 0 < f) (hq : 0 < q) (hd : 0 < d) :
    f * deriv (fun f ↦ log (4 * f * q ^ 2 / (π * (p * d) ^ 2))) f = 1 := by
  have hder : HasDerivAt (fun f ↦ log (4 * f * q ^ 2 / (π * (p * d) ^ 2))) _ f :=
    ((((hasDerivAt_id' _).const_mul 4).mul_const (q ^ 2)).div_const (π * (p * d) ^ 2)).log (by positivity)
  rw [hder.deriv]
  field_simp

/-- The logarithmic sensitivity of the inferred hardness H to the constriction resistance q is two: q·∂(log H)/∂q = 2. -/
theorem hardness_log_sensitivity_to_constriction_resistance_eq_two (p f q d : ℝ) (hp : 0 < p) (hf : 0 < f) (hq : 0 < q) (hd : 0 < d) :
    q * deriv (fun q ↦ log (4 * f * q ^ 2 / (π * (p * d) ^ 2))) q = 2 := by
  have hder : HasDerivAt (fun q ↦ log (4 * f * q ^ 2 / (π * (p * d) ^ 2))) _ q :=
    ((((hasDerivAt_id' _).fun_pow 2).const_mul (4 * f)).div_const (π * (p * d) ^ 2)).log (by positivity)
  rw [hder.deriv]
  field_simp
  ring

/-- The logarithmic sensitivity of the inferred hardness H to the film's sheet resistance p is minus two: p·∂(log H)/∂p = −2. -/
theorem hardness_log_sensitivity_to_sheet_resistance_eq_neg_two (p f q d : ℝ) (hp : 0 < p) (hf : 0 < f) (hq : 0 < q) (hd : 0 < d) :
    p * deriv (fun p ↦ log (4 * f * q ^ 2 / (π * (p * d) ^ 2))) p = -2 := by
  have hder : HasDerivAt (fun p ↦ log (4 * f * q ^ 2 / (π * (p * d) ^ 2))) _ p :=
    ((hasDerivAt_const _ (4 * f * q ^ 2)).fun_div ((((hasDerivAt_id' _).mul_const d).fun_pow 2).const_mul π) (by positivity)).log (by positivity)
  rw [hder.deriv]
  field_simp
  ring

end SensitivityOfTheHardnessInferredFrom
